import Mathlib

/-!
# Electromigration stress in a metal stack with blocked ends

A uniform metal stack of height L carries a current of density j along its axis. Position x runs from the cathode (x = 0) to the anode (x = L), and no atoms cross the ends or side walls. Temperature, diffusivity and resistivity ρ are uniform and constant. Initially the stack holds a uniform thermal stress s0, with tension positive. The atomic volume is w, the electromigration force on an atom towards +x is f = |Z*|eρj (Z* effective charge number, e elementary charge), and g = f/w.

The stress σ contributes −wσ to an atom's chemical potential. The atom flux is proportional to ∂σ/∂x + g, so a blocked end requires ∂σ/∂x = −g. With time t and stress diffusivity kap, ∂σ/∂t = kap·∂²σ/∂x². The solution is the steady profile s0 + g(L/2 − x) plus decaying cosine modes of odd order n.
-/

open Real

namespace ElectromigrationStressInAMetalStack

/-- For the steady stress profile σ = s0 + (f/w)(L/2 − x), the derivative with respect to x of the stress part −wσ of the chemical potential equals the electromigration force f at any x > 0. -/
theorem steady_chemical_potential_gradient_eq_electromigration_force (x L w f s0 : ℝ) (hx : 0 < x) (hL : 0 < L) (hw : 0 < w) (hf : 0 < f) :
    deriv (fun x ↦ (-w) * (s0 + f / w * (L / 2 - x))) x = f := by
  have hder : HasDerivAt (fun x ↦ (-w) * (s0 + f / w * (L / 2 - x))) _ x :=
    ((((hasDerivAt_id' _).const_sub (L / 2)).const_mul (f / w)).const_add s0).const_mul (-w)
  rw [hder.deriv]
  field_simp

/-- The stress series truncated after the modes n = 1 and n = 3 has slope ∂σ/∂x = −g at the cathode end x = 0 at every time t > 0, which is the condition of zero atom flux there. -/
theorem two_mode_stress_satisfies_blocked_cathode_condition (L g t kap s0 : ℝ) (hL : 0 < L) (hg : 0 < g) (ht : 0 < t) (hkap : 0 < kap) :
    deriv (fun x ↦ s0 + g * (L / 2 - x) - 4 * g * L / π ^ 2 * (cos (π * x / L) * exp ((-π ^ 2) * kap * t / L ^ 2) + cos (3 * π * x / L) / 9 * exp ((-9) * π ^ 2 * kap * t / L ^ 2))) 0 = -g := by
  have hder : HasDerivAt (fun x ↦ s0 + g * (L / 2 - x) - 4 * g * L / π ^ 2 * (cos (π * x / L) * exp ((-π ^ 2) * kap * t / L ^ 2) + cos (3 * π * x / L) / 9 * exp ((-9) * π ^ 2 * kap * t / L ^ 2))) _ 0 :=
    ((((hasDerivAt_id' _).const_sub (L / 2)).const_mul g).const_add s0).fun_sub ((((((hasDerivAt_id' _).const_mul π).div_const L).cos.mul_const (exp ((-π ^ 2) * kap * t / L ^ 2))).fun_add (((((hasDerivAt_id' _).const_mul (3 * π)).div_const L).cos.div_const 9).mul_const (exp ((-9) * π ^ 2 * kap * t / L ^ 2)))).const_mul (4 * g * L / π ^ 2))
  rw [hder.deriv]
  norm_num

end ElectromigrationStressInAMetalStack
